import Mathlib

/-!
# First-order upwinding of carriers on a momentum grid

A constant positive force drives charge carriers up a uniform wavenumber grid. Collisions are left out, and the force term is discretised by first-order upwinding, which takes the difference from the side the carriers come from.

k is the wavenumber and d the grid spacing, both in units of the wavenumber at which the Gaussian distribution exp(−k²) has fallen to 1/e of its peak. t is the time in units of d/a, where a is the drift rate of the wavenumber (force divided by ħ). In continuous time, carriers that all start in cell 0 at t = 0 have the Poisson occupation exp(−t)·tʲ/j! in cell j. For a forward Euler step of length Δt, nu = a·Δt/d is the fraction of the carriers in each cell that moves up by one cell.
-/

open Real

namespace FirstOrderUpwindingOfCarriersOn

/-- For the Gaussian distribution exp(−k²), the upwind difference quotient equals the central difference quotient minus d/2 times the second difference quotient. -/
theorem upwind_difference_eq_central_sub_second_difference_gaussian (k d : ℝ) (hk : 0 < k) (hd : 0 < d) :
    (exp (-k ^ 2) - exp (-(k - d) ^ 2)) / d = (exp (-(k + d) ^ 2) - exp (-(k - d) ^ 2)) / (2 * d) - (exp (-(k + d) ^ 2) - 2 * exp (-k ^ 2) + exp (-(k - d) ^ 2)) / (2 * d) := by
  ring

/-- The Poisson occupation of cell 3 changes with t at a rate equal to the occupation of cell 2 minus that of cell 3. -/
theorem poisson_occupation_of_cell_three_satisfies_upwind_equation (t : ℝ) (ht : 0 < t) :
    deriv (fun t ↦ exp (-t) * t ^ 3 / 6) t = exp (-t) * t ^ 2 / 2 - exp (-t) * t ^ 3 / 6 := by
  have hder : HasDerivAt (fun t ↦ exp (-t) * t ^ 3 / 6) _ t :=
    ((hasDerivAt_id' _).fun_neg.exp.fun_mul ((hasDerivAt_id' _).fun_pow 3)).div_const 6
  rw [hder.deriv]
  ring

/-- For carriers starting at wavenumber k, one upwind Euler step raises the mean squared wavenumber by nu·(1 − nu)·d² more than the true displacement nu·d does. -/
theorem euler_step_excess_in_mean_squared_wavenumber (k d nu : ℝ) (hk : 0 < k) (hd : 0 < d) (hnu : 0 < nu) :
    nu * ((k + d) ^ 2 - k ^ 2) - ((k + nu * d) ^ 2 - k ^ 2) = nu * (1 - nu) * d ^ 2 := by
  ring

end FirstOrderUpwindingOfCarriersOn
